import Mathlib

/-!
# Shift of the solubility switch of a tin-oxo film when sites on one cluster are correlated

Tin-oxo clusters with f sites each condense without loops; p is the fraction of condensed sites. The weight-average aggregation number is 1 + fp/(1 − (f − 1)s), where s is the probability that a site has condensed given that another on its cluster has. The film dissolves while this average does not exceed n; the solubility switch is the conversion where it equals n.

Independent sites have s = p, and their switch is p0s = (n − 1)/(1 + n(f − 1)). If each cluster has its own condensation probability, with mean p and variance r·p(1 − p), and condensed sites pair at random, then s = p + r(1 − p). Here r is the correlation between two sites of one cluster, held fixed as p changes. The switch becomes prs = (n − 1)(1 − (f − 1)r)/(f + (n − 1)(f − 1)(1 − r)). The theorems take these formulas as given.
-/

open Real

namespace ShiftOfTheSolubilitySwitchOf

/-- For independent sites (s = p), the weight-average aggregation number 1 + fp/(1 − (f − 1)p) equals (1 + p)/(1 − (f − 1)p), provided the denominator is nonzero. -/
theorem weight_average_for_independent_sites (f p : ℝ) (hf : 0 < f) (hp : 0 < p) (hne : 1 - (f - 1) * p ≠ 0) :
    1 + f * p / (1 - (f - 1) * p) = (1 + p) / (1 - (f - 1) * p) := by
  grind

/-- For a correlation r > 0, the switch with correlated sites minus the switch with independent sites is exactly −(f − 1)·r·p0s·(1 − p0s)/(1 − (f − 1)·r·p0s), provided the denominators are nonzero. -/
theorem exact_switch_shift_from_correlation (f n r p0s prs : ℝ) (hf : 0 < f) (hn : 0 < n) (hr : 0 < r) (hne : 1 + n * (f - 1) ≠ 0)
    (hne1 : f + (n - 1) * (f - 1) * (1 - r) ≠ 0) (hne2 : 1 - (f - 1) * r * p0s ≠ 0)
    (ep0s : p0s = (n - 1) / (1 + n * (f - 1)))
    (eprs : prs = (n - 1) * (1 - (f - 1) * r) / (f + (n - 1) * (f - 1) * (1 - r))) :
    prs - p0s = (-(f - 1)) * r * p0s * (1 - p0s) / (1 - (f - 1) * r * p0s) := by
  subst eprs ep0s
  grind

/-- The derivative of the switch conversion with respect to the correlation r, taken at r = 0 with f and n fixed, is −(f − 1)·p0s·(1 − p0s). -/
theorem switch_slope_at_zero_correlation (f n p0s : ℝ) (hf : 0 < f) (hn : 0 < n) (hne : 1 + n * (f - 1) ≠ 0)
    (hne1 : f + (n - 1) * (f - 1) * (1 - 0) ≠ 0) (ep0s : p0s = (n - 1) / (1 + n * (f - 1))) :
    deriv (fun r ↦ (n - 1) * (1 - (f - 1) * r) / (f + (n - 1) * (f - 1) * (1 - r))) 0 = (-(f - 1)) * p0s * (1 - p0s) := by
  subst ep0s
  have hder : HasDerivAt (fun r ↦ (n - 1) * (1 - (f - 1) * r) / (f + (n - 1) * (f - 1) * (1 - r))) _ 0 :=
    ((((hasDerivAt_id' _).const_mul (f - 1)).const_sub 1).const_mul (n - 1)).fun_div ((((hasDerivAt_id' _).const_sub 1).const_mul ((n - 1) * (f - 1))).const_add f) (by positivity)
  rw [hder.deriv]
  field_simp
  ring

end ShiftOfTheSolubilitySwitchOf
